import Mathlib

/-!
# Diffusion in a zeolite cage: the probability current and the closed-cage mode condition

A molecule in a zeolite cage undergoes overdamped Langevin motion in a potential V, with diffusion coefficient D and inverse thermal energy β. Its density p carries the current J = −D(∇p + βp∇V). One writes p = ρh, with ρ the Boltzmann density.

The first theorem concerns a one-dimensional example with D = 1 and βV = 2x, where x is position. Here rho = 2e^(−2x)/(1 − e^(−2)) is the Boltzmann density normalised on [0, 1], and u2 = √(1 − e^(−2)) eˣ sin(2πx) takes the place of h.

The second concerns a closed, reflecting spherical cage of radius R with V = 0. Its modes of angular index l = 1 and wavenumber κ obey j₁′(κR) = 0, where j₁(x) = sin x/x² − cos x/x is the spherical Bessel function. There x is the dimensionless argument, equal to κR at the wall.
-/

open Real

namespace DiffusionInAZeoliteCageThe

/-- For the given rho and u2 in the potential βV = 2x, the current −(d(rho·u2)/dx + 2·rho·u2), made of diffusion and drift, equals −rho·d(u2)/dx at every x > 0. -/
theorem drift_cancels_from_current_in_linear_potential_example (x rho u2 : ℝ) (hx : 0 < x) (hne : 1 - exp (-2) ≠ 0)
    (erho : rho = 2 * exp ((-2) * x) / (1 - exp (-2)))
    (eu2 : u2 = √(1 - exp (-2)) * exp x * sin (2 * π * x)) :
    -(deriv (fun x ↦ 2 * exp ((-2) * x) / (1 - exp (-2)) * (√(1 - exp (-2)) * exp x * sin (2 * π * x))) x + 2 * rho * u2) = (-rho) * deriv (fun x ↦ √(1 - exp (-2)) * exp x * sin (2 * π * x)) x := by
  subst eu2 erho
  have hder1 : HasDerivAt (fun x ↦ 2 * exp ((-2) * x) / (1 - exp (-2)) * (√(1 - exp (-2)) * exp x * sin (2 * π * x))) _ x :=
    ((((hasDerivAt_id' _).const_mul (-2)).exp.const_mul 2).div_const (1 - exp (-2))).fun_mul (((hasDerivAt_id' _).exp.const_mul (√(1 - exp (-2)))).fun_mul ((hasDerivAt_id' _).const_mul (2 * π)).sin)
  have hder2 : HasDerivAt (fun x ↦ √(1 - exp (-2)) * exp x * sin (2 * π * x)) _ x :=
    ((hasDerivAt_id' _).exp.const_mul (√(1 - exp (-2)))).fun_mul ((hasDerivAt_id' _).const_mul (2 * π)).sin
  rw [hder1.deriv, hder2.deriv]
  ring

/-- For x > 0, the derivative of the spherical Bessel function j₁ satisfies x³j₁′(x) = (x² − 2) sin x + 2x cos x. -/
theorem x_cubed_times_derivative_of_spherical_bessel_j1 (x : ℝ) (hx : 0 < x) :
    x ^ 3 * deriv (fun x ↦ sin x / x ^ 2 - cos x / x) x = (x ^ 2 - 2) * sin x + 2 * x * cos x := by
  have hder : HasDerivAt (fun x ↦ sin x / x ^ 2 - cos x / x) _ x :=
    ((hasDerivAt_id' _).sin.fun_div ((hasDerivAt_id' _).fun_pow 2) (by positivity)).fun_sub ((hasDerivAt_id' _).cos.fun_div (hasDerivAt_id' _) (by positivity))
  rw [hder.deriv]
  field_simp
  ring

end DiffusionInAZeoliteCageThe
